import Mathlib

/-!
# Traces of a rotation with and without inversion in the carbon configurations 2p² and 2p3s

Carbon's two outer electrons occupy 2p² or 2p3s; the filled s subshells are invariant. R rotates positions and spins about z by the angle w > 0. The inversion I multiplies an orbital of angular momentum l by (−1)^l and leaves spin unchanged. X1 = 1 + 2 cos w is the rotation character for l = 1.

The trace on the six 2p spin-orbitals is t = 2 cos(w/2)·X1 for R and t = −2 cos(w/2)·X1 for IR. For both operations, the square has trace t₂ = 2 cos w·(1 + 2 cos 2w) there, and the trace on the two 3s spin-orbitals is 2 cos(w/2).

TppR and TppI are the traces of R and IR on 2p², given by (t² − t₂)/2. TpsR and TpsI are their traces on 2p3s, given by t·2 cos(w/2). These trace formulas are taken as hypotheses.
-/

open Real

namespace TracesOfARotationWithAnd

/-- On the configuration 2p², the trace formulas give the same value for the rotation R and for the improper element IR, at every angle w > 0. -/
theorem trace_2p2_unchanged_by_inversion (w X1 TppI TppR : ℝ) (hw : 0 < w) (eX1 : X1 = 1 + 2 * cos w)
    (eTppI : TppI = (((-2) * cos (w / 2) * X1) ^ 2 - 2 * cos w * (1 + 2 * cos (2 * w))) / 2)
    (eTppR : TppR = ((2 * cos (w / 2) * X1) ^ 2 - 2 * cos w * (1 + 2 * cos (2 * w))) / 2) :
    TppR = TppI := by
  subst eTppR eTppI eX1
  ring

/-- On the configuration 2p3s, the trace formula for the rotation R gives the negative of that for the improper element IR, at every angle w > 0. -/
theorem trace_2p3s_changes_sign_under_inversion (w X1 TpsI TpsR : ℝ) (hw : 0 < w) (eX1 : X1 = 1 + 2 * cos w)
    (eTpsI : TpsI = (-2) * cos (w / 2) * X1 * 2 * cos (w / 2))
    (eTpsR : TpsR = 2 * cos (w / 2) * X1 * 2 * cos (w / 2)) :
    TpsR = -TpsI := by
  subst eTpsR eTpsI eX1
  ring

end TracesOfARotationWithAnd
